import Mathlib

/-!
# Etch and incorporation yields in CBr₄-doped InGaAs growth

InGaAs grows with fixed group III supply; ff is the CBr₄-to-group-III flux ratio. Each CBr₄ molecule etches on average zz group III atoms (zi of them indium) and incorporates its carbon with probability aa. These yields and the group III site density NN are assumed constant. The growth rate is then proportional to 1−zz·ff, and the carbon concentration is [C] = NN·aa·u, where u = ff/(1−zz·ff).

The rate and NN·ff/[C] each follow a line y = y₀−SS·ff. A fit with weighted means fb of ff and yb of y gives the etch yield SS/(yb+SS·fb). An alternative model has site density NN·(1+et·ff). Recorded flux ratios and concentrations are sf and sc times the true ones, respectively. The indium fraction is xa without doping and xb at flux ratio ff, giving the indium etch yield (xa−xb·(1−zz·ff))/ff.
-/

open Real

namespace EtchAndIncorporationYieldsInCbr

/-- The logarithmic derivative of the carbon concentration with respect to the flux ratio, d ln[C]/d ln ff, equals 1/(1−zz·ff). -/
theorem local_exponent_of_doping_curve (ff zz aa NN : ℝ) (hff : 0 < ff) (hzz : 0 < zz) (haa : 0 < aa) (hNN : 0 < NN)
    (hne : NN * aa * ff / (1 - zz * ff) ≠ 0) (hne1 : 1 - zz * ff ≠ 0) :
    ff * deriv (fun ff ↦ NN * aa * ff / (1 - zz * ff)) ff / (NN * aa * ff / (1 - zz * ff)) = 1 / (1 - zz * ff) := by
  have hder : HasDerivAt (fun ff ↦ NN * aa * ff / (1 - zz * ff)) _ ff :=
    ((hasDerivAt_id' _).const_mul (NN * aa)).fun_div (((hasDerivAt_id' _).const_mul zz).const_sub 1) hne1
  rw [hder.deriv]
  field_simp
  ring

/-- The local exponent 1/(1−zz·ff) of the doping curve equals 1+zz·u. -/
theorem local_exponent_eq_one_add_etch_yield_mul_u (ff zz : ℝ) (hff : 0 < ff) (hzz : 0 < zz) (hne : 1 - zz * ff ≠ 0) :
    1 / (1 - zz * ff) = 1 + zz * ff / (1 - zz * ff) := by
  field_simp
  ring

/-- At the flux ratio 1/(zz+aa), the fraction aa·u of group V sites taken by carbon equals 1. -/
theorem carbon_site_fraction_eq_one_at_limiting_flux_ratio (zz aa : ℝ) (hzz : 0 < zz) (haa : 0 < aa) (hne : 1 - zz * (1 / (zz + aa)) ≠ 0) :
    aa * (1 / (zz + aa)) / (1 - zz * (1 / (zz + aa))) = 1 := by
  grind

/-- At fixed yb and fb, the derivative of the fitted etch yield z = SS/y₀ with respect to SS is (1−fb·z)/y₀, where y₀ = yb+SS·fb is the intercept. -/
theorem fitted_etch_yield_deriv_slope_parameter (yb SS fb : ℝ) (hyb : 0 < yb) (hSS : 0 < SS) (hfb : 0 < fb) :
    deriv (fun SS ↦ SS / (yb + SS * fb)) SS = (1 - fb * SS / (yb + SS * fb)) / (yb + SS * fb) := by
  have hder : HasDerivAt (fun SS ↦ SS / (yb + SS * fb)) _ SS :=
    (hasDerivAt_id' _).fun_div (((hasDerivAt_id' _).mul_const fb).const_add yb) (by positivity)
  rw [hder.deriv]
  field_simp

/-- At fixed SS and fb, the derivative of the fitted etch yield z = SS/y₀ with respect to the weighted mean yb is −z/y₀, where y₀ = yb+SS·fb. -/
theorem fitted_etch_yield_deriv_weighted_mean (yb SS fb : ℝ) (hyb : 0 < yb) (hSS : 0 < SS) (hfb : 0 < fb) :
    deriv (fun yb ↦ SS / (yb + SS * fb)) yb = (-(SS / (yb + SS * fb))) / (yb + SS * fb) := by
  have hder : HasDerivAt (fun yb ↦ SS / (yb + SS * fb)) _ yb :=
    (hasDerivAt_const _ SS).fun_div ((hasDerivAt_id' _).add_const (SS * fb)) (by positivity)
  rw [hder.deriv]
  field_simp
  ring

/-- With a site density proportional to 1+et·ff, the normalised line becomes (1−zz·ff)/(1+et·ff). Its slope at ff = 0 is −(zz+et). -/
theorem relative_initial_slope_with_varying_site_density (zz et : ℝ) (hzz : 0 < zz) (het : 0 < et) (hne : 1 + et * 0 ≠ 0) :
    deriv (fun ff ↦ (1 - zz * ff) / (1 + et * ff)) 0 = -(zz + et) := by
  have hder : HasDerivAt (fun ff ↦ (1 - zz * ff) / (1 + et * ff)) _ 0 :=
    (((hasDerivAt_id' _).const_mul zz).const_sub 1).fun_div (((hasDerivAt_id' _).const_mul et).const_add 1) (by positivity)
  rw [hder.deriv]
  ring

/-- At fixed flux ratio, the derivative of ln u with respect to the etch yield zz equals u. -/
theorem log_u_deriv_etch_yield_eq_u (ff zz : ℝ) (hff : 0 < ff) (hzz : 0 < zz) (hne : 1 - zz * ff ≠ 0) :
    deriv (fun zz ↦ log (ff / (1 - zz * ff))) zz = ff / (1 - zz * ff) := by
  have hder : HasDerivAt (fun zz ↦ log (ff / (1 - zz * ff))) _ zz :=
    ((hasDerivAt_const _ ff).fun_div (((hasDerivAt_id' _).mul_const ff).const_sub 1) hne).log (by positivity)
  rw [hder.deriv]
  field_simp
  ring

/-- With etch yield zz/sf and incorporation probability aa·sc/sf, the model at the recorded flux ratio sf·ff gives sc times the true carbon concentration. -/
theorem calibration_factors_absorbed_in_yields (ff zz aa NN sc sf : ℝ) (hff : 0 < ff) (hzz : 0 < zz) (haa : 0 < aa) (hNN : 0 < NN)
    (hsc : 0 < sc) (hsf : 0 < sf) (hne : 1 - zz / sf * (sf * ff) ≠ 0)
    (hne1 : 1 - zz * ff ≠ 0) :
    NN * (aa * sc / sf) * (sf * ff) / (1 - zz / sf * (sf * ff)) = sc * NN * aa * ff / (1 - zz * ff) := by
  field_simp

/-- The indium fraction, the net indium flux divided by the net group III flux, equals xa−(zi−zz·xa)·u. -/
theorem indium_fraction_linear_in_u (ff zz xa zi : ℝ) (hff : 0 < ff) (hzz : 0 < zz) (hxa : 0 < xa) (hzi : 0 < zi)
    (hne : 1 - zz * ff ≠ 0) :
    (xa - zi * ff) / (1 - zz * ff) = xa - (zi - zz * xa) * ff / (1 - zz * ff) := by
  grind

/-- The squared derivatives of the indium etch yield with respect to the two indium fractions xa and xb add up to (1+(1−zz·ff)²)/ff². -/
theorem indium_yield_sum_of_squared_composition_derivs (ff zz xa xb : ℝ) (hff : 0 < ff) (hzz : 0 < zz) (hxa : 0 < xa) (hxb : 0 < xb) :
    (deriv (fun xa ↦ (xa - xb * (1 - zz * ff)) / ff) xa) ^ 2 + (deriv (fun xb ↦ (xa - xb * (1 - zz * ff)) / ff) xb) ^ 2 = (1 + (1 - zz * ff) ^ 2) / ff ^ 2 := by
  have hder1 : HasDerivAt (fun xa ↦ (xa - xb * (1 - zz * ff)) / ff) _ xa :=
    ((hasDerivAt_id' _).sub_const (xb * (1 - zz * ff))).div_const ff
  have hder2 : HasDerivAt (fun xb ↦ (xa - xb * (1 - zz * ff)) / ff) _ xb :=
    (((hasDerivAt_id' _).mul_const (1 - zz * ff)).const_sub xa).div_const ff
  rw [hder1.deriv, hder2.deriv]
  ring

/-- At fixed indium fractions and flux ratio, the derivative of the indium etch yield with respect to the total etch yield zz is the doped layer's indium fraction xb. -/
theorem indium_yield_deriv_total_etch_yield (ff zz xa xb : ℝ) (hff : 0 < ff) (hzz : 0 < zz) (hxa : 0 < xa) (hxb : 0 < xb) :
    deriv (fun zz ↦ (xa - xb * (1 - zz * ff)) / ff) zz = xb := by
  have hder : HasDerivAt (fun zz ↦ (xa - xb * (1 - zz * ff)) / ff) _ zz :=
    (((((hasDerivAt_id' _).mul_const ff).const_sub 1).const_mul xb).const_sub xa).div_const ff
  rw [hder.deriv]
  field_simp

/-- The gallium etch yield is the total yield zz minus the indium yield. At fixed indium fractions and flux ratio, its derivative with respect to zz is 1−xb. -/
theorem gallium_yield_deriv_total_etch_yield (ff zz xa xb : ℝ) (hff : 0 < ff) (hzz : 0 < zz) (hxa : 0 < xa) (hxb : 0 < xb) :
    deriv (fun zz ↦ zz - (xa - xb * (1 - zz * ff)) / ff) zz = 1 - xb := by
  have hder : HasDerivAt (fun zz ↦ zz - (xa - xb * (1 - zz * ff)) / ff) _ zz :=
    (hasDerivAt_id' _).fun_sub ((((((hasDerivAt_id' _).mul_const ff).const_sub 1).const_mul xb).const_sub xa).div_const ff)
  rw [hder.deriv]
  field_simp

end EtchAndIncorporationYieldsInCbr
